import Mathlib

/-!
# Casimir energy and pressure of plasma-model metals to second order in the penetration depth

Two half-spaces of a non-magnetic plasma-model metal face each other across a vacuum gap b at zero temperature; d = c/ωₚ is the penetration depth, ωₚ the plasma frequency. At imaginary frequency iξ and parallel wave number k, put q = √(k²+ξ²/c²), K = √(q²+1/d²), x = q·d and t = ξ/(cq). The permittivity is epsm = 1+ωₚ²/ξ², rTM is the transverse-magnetic (TM) reflection amplitude, and v = K/(epsm·q).

The Casimir energy per area E, divided by its ideal-mirror value E₀ ∝ 1/b³, is taken as 1−4d/b+72d²/(5b²) to second order. The pressure is P = −∂E/∂b at fixed d, with ideal-mirror value P₀ = 3E₀/b.

A two-gap model with the same second-order expansion consists of ideal mirrors with 7/27 of the area at gap b and 20/27 at the widened gap b(1+w), where w = 9d/(5b).
-/

open Real

namespace CasimirEnergyAndPressureOfPlasma

/-- For positive x and t, with permittivity epsm = 1 + 1/(x²t²), the TM reflection amplitude (epsm·x − √(1+x²))/(epsm·x + √(1+x²)) equals (1 − v)/(1 + v), where v = x·t²·√(1+x²)/(1 + x²t²). -/
theorem tm_reflection_amplitude_in_scaled_variables (x t epsm v rTM : ℝ) (hx : 0 < x) (ht : 0 < t) (eepsm : epsm = 1 + 1 / (x ^ 2 * t ^ 2))
    (ev : v = x * t ^ 2 * √(1 + x ^ 2) / (1 + x ^ 2 * t ^ 2))
    (erTM : rTM = (1 - v) / (1 + v)) :
    (epsm * x - √(1 + x ^ 2)) / (epsm * x + √(1 + x ^ 2)) = rTM := by
  subst erTM ev eepsm
  field_simp
  ring

/-- For positive gap b and penetration depth d, differentiating the second-order energy E = E₀·(1 − 4d/b + 72d²/(5b²)) with respect to b at fixed d gives the pressure ratio P/P₀ = 1 − 16d/(3b) + 24d²/b². -/
theorem second_order_pressure_ratio_from_energy_ratio (b d : ℝ) (hb : 0 < b) (hd : 0 < d) :
    (-b ^ 4) / 3 * deriv (fun b ↦ (1 - 4 * d / b + 72 * d ^ 2 / (5 * b ^ 2)) / b ^ 3) b = 1 - 16 * d / (3 * b) + 24 * d ^ 2 / b ^ 2 := by
  have hder : HasDerivAt (fun b ↦ (1 - 4 * d / b + 72 * d ^ 2 / (5 * b ^ 2)) / b ^ 3) _ b :=
    ((((hasDerivAt_const _ (4 * d)).fun_div (hasDerivAt_id' _) (by positivity)).const_sub 1).fun_add ((hasDerivAt_const _ (72 * d ^ 2)).fun_div (((hasDerivAt_id' _).fun_pow 2).const_mul 5) (by positivity))).fun_div ((hasDerivAt_id' _).fun_pow 3) (by positivity)
  rw [hder.deriv]
  field_simp
  ring

/-- For w > 0, the second-order polynomial 1 − 3w + 6w² exceeds 1/(1+w)³, the ideal-mirror energy per area at gap b(1+w) relative to that at gap b, by exactly w³(10 + 15w + 6w²)/(1+w)³. -/
theorem widened_gap_energy_truncation_error (w : ℝ) (hw : 0 < w) :
    1 - 3 * w + 6 * w ^ 2 - 1 / (1 + w) ^ 3 = w ^ 3 * (10 + 15 * w + 6 * w ^ 2) / (1 + w) ^ 3 := by
  field_simp
  ring

/-- For w > 0, the second-order polynomial 1 − 4w + 10w² exceeds 1/(1+w)⁴, the ideal-mirror pressure at gap b(1+w) relative to that at gap b, by exactly w³(20 + 45w + 36w² + 10w³)/(1+w)⁴. -/
theorem widened_gap_pressure_truncation_error (w : ℝ) (hw : 0 < w) :
    1 - 4 * w + 10 * w ^ 2 - 1 / (1 + w) ^ 4 = w ^ 3 * (20 + 45 * w + 36 * w ^ 2 + 10 * w ^ 3) / (1 + w) ^ 4 := by
  field_simp
  ring

end CasimirEnergyAndPressureOfPlasma
